import Mathlib

/-!
# Ringing of a series RLC output: step response and sensitivities of the inferred damping

A source steps from 0 to U, driving constant series resistance R, inductance ll and capacitance C from rest. The pad voltage lies across C. Junctions are assumed to conduct only when it passes the rail (U) or ground by more than yo. Time is tt, and sg = R/(2·ll) is the decay rate. With ω₀² = 1/(ll·C), om = √(ω₀²−sg²) is the ringing angular frequency and kp = √(sg²−ω₀²) its overdamped counterpart.

A reduced test step, with junctions off, has settled level yf, first maximum y1 and time pp between successive maxima. The damping exponent dd = π·sg/om equals ln(yf/(y1−yf)), giving R = 4·ll·dd/pp, C = pp²/[4·ll·(π²+dd²)] and damping ratio dd/√(π²+dd²). For U > yo, zm is the smallest damping ratio keeping the overshoot at most yo; it corresponds to the total resistance R_min = (4·ll/pp)·zm·√(π²+dd²).
-/

open Real

namespace RingingOfASeriesRlcOutput

/-- At time zero, the underdamped step response plus U equals U; that is, the pad voltage starts at zero. -/
theorem underdamped_response_starts_at_zero (om sg U : ℝ) (hom : 0 < om) (hsg : 0 < sg) (hU : 0 < U) :
    U * (1 - exp ((-sg) * 0) * (cos (om * 0) + sg / om * sin (om * 0))) + U = U := by
  norm_num

/-- For tt > 0, the underdamped step response U·[1 − exp(−sg·tt)·(cos(om·tt) + (sg/om)·sin(om·tt))] has the time derivative U·((sg² + om²)/om)·exp(−sg·tt)·sin(om·tt). -/
theorem underdamped_response_time_derivative (tt om sg U : ℝ) (htt : 0 < tt) (hom : 0 < om) (hsg : 0 < sg) (hU : 0 < U) :
    deriv (fun tt ↦ U * (1 - exp ((-sg) * tt) * (cos (om * tt) + sg / om * sin (om * tt)))) tt = U * (sg ^ 2 + om ^ 2) / om * exp ((-sg) * tt) * sin (om * tt) := by
  have hder : HasDerivAt (fun tt ↦ U * (1 - exp ((-sg) * tt) * (cos (om * tt) + sg / om * sin (om * tt)))) _ tt :=
    ((((hasDerivAt_id' _).const_mul (-sg)).exp.fun_mul (((hasDerivAt_id' _).const_mul om).cos.fun_add (((hasDerivAt_id' _).const_mul om).sin.const_mul (sg / om)))).const_sub 1).const_mul U
  rw [hder.deriv]
  field_simp
  ring

/-- For tt > 0, the overdamped step response U·[1 − exp(−sg·tt)·(cosh(kp·tt) + (sg/kp)·sinh(kp·tt))] has the time derivative U·(sg² − kp²)·exp(−sg·tt)·sinh(kp·tt)/kp. -/
theorem overdamped_response_time_derivative (tt sg kp U : ℝ) (htt : 0 < tt) (hsg : 0 < sg) (hkp : 0 < kp) (hU : 0 < U) :
    deriv (fun tt ↦ U * (1 - exp ((-sg) * tt) * (cosh (kp * tt) + sg / kp * sinh (kp * tt)))) tt = U * (sg ^ 2 - kp ^ 2) * exp ((-sg) * tt) * sinh (kp * tt) / kp := by
  have hder : HasDerivAt (fun tt ↦ U * (1 - exp ((-sg) * tt) * (cosh (kp * tt) + sg / kp * sinh (kp * tt)))) _ tt :=
    ((((hasDerivAt_id' _).const_mul (-sg)).exp.fun_mul (((hasDerivAt_id' _).const_mul kp).cosh.fun_add (((hasDerivAt_id' _).const_mul kp).sinh.const_mul (sg / kp)))).const_sub 1).const_mul U
  rw [hder.deriv]
  field_simp
  ring

/-- For tt > 0, the critically damped step response U·[1 − exp(−sg·tt)·(1 + sg·tt)] has the time derivative U·sg²·tt·exp(−sg·tt). -/
theorem critically_damped_response_time_derivative (tt sg U : ℝ) (htt : 0 < tt) (hsg : 0 < sg) (hU : 0 < U) :
    deriv (fun tt ↦ U * (1 - exp ((-sg) * tt) * (1 + sg * tt))) tt = U * sg ^ 2 * tt * exp ((-sg) * tt) := by
  have hder : HasDerivAt (fun tt ↦ U * (1 - exp ((-sg) * tt) * (1 + sg * tt))) _ tt :=
    ((((hasDerivAt_id' _).const_mul (-sg)).exp.fun_mul (((hasDerivAt_id' _).const_mul sg).const_add 1)).const_sub 1).const_mul U
  rw [hder.deriv]
  ring

/-- At fixed first maximum y1 ≠ yf, the derivative of the damping exponent ln(yf/(y1 − yf)) with respect to the settled level yf is (y1/yf)/(y1 − yf). -/
theorem damping_exponent_deriv_wrt_settled_level (y1 yf : ℝ) (hy1 : 0 < y1) (hyf : 0 < yf) (hne : y1 - yf ≠ 0) :
    deriv (fun yf ↦ log (yf / (y1 - yf))) yf = y1 / yf / (y1 - yf) := by
  have hder : HasDerivAt (fun yf ↦ log (yf / (y1 - yf))) _ yf :=
    ((hasDerivAt_id' _).fun_div ((hasDerivAt_id' _).const_sub y1) hne).log (by positivity)
  rw [hder.deriv]
  field_simp
  ring

/-- At fixed settled level yf ≠ y1, the derivative of the damping exponent ln(yf/(y1 − yf)) with respect to the first maximum y1 is −1/(y1 − yf), minus the reciprocal of the test overshoot. -/
theorem damping_exponent_deriv_wrt_first_maximum (y1 yf : ℝ) (hy1 : 0 < y1) (hyf : 0 < yf) (hne : y1 - yf ≠ 0) :
    deriv (fun y1 ↦ log (yf / (y1 - yf))) y1 = (-1) / (y1 - yf) := by
  have hder : HasDerivAt (fun y1 ↦ log (yf / (y1 - yf))) _ y1 :=
    ((hasDerivAt_const _ yf).fun_div ((hasDerivAt_id' _).sub_const yf) hne).log (by positivity)
  rw [hder.deriv]
  field_simp
  ring

/-- At fixed inductance and ringing period, the derivative of the logarithm of the inferred capacitance with respect to the damping exponent dd is −2·dd/(π² + dd²). -/
theorem log_capacitance_deriv_wrt_damping_exponent (dd ll pp : ℝ) (hdd : 0 < dd) (hll : 0 < ll) (hpp : 0 < pp) :
    deriv (fun dd ↦ log (pp ^ 2 / (4 * ll * (π ^ 2 + dd ^ 2)))) dd = (-2) * dd / (π ^ 2 + dd ^ 2) := by
  have hder : HasDerivAt (fun dd ↦ log (pp ^ 2 / (4 * ll * (π ^ 2 + dd ^ 2)))) _ dd :=
    ((hasDerivAt_const _ (pp ^ 2)).fun_div ((((hasDerivAt_id' _).fun_pow 2).const_add (π ^ 2)).const_mul (4 * ll)) (by positivity)).log (by positivity)
  rw [hder.deriv]
  field_simp
  ring

/-- With the relative overshoot q = (y1 − yf)/yf, the predicted second maximum yf·(1 + q³) has the derivative 3q² with respect to the first maximum y1, at fixed settled level. -/
theorem second_maximum_deriv_wrt_first_maximum (y1 yf : ℝ) (hy1 : 0 < y1) (hyf : 0 < yf) :
    deriv (fun y1 ↦ yf * (1 + ((y1 - yf) / yf) ^ 3)) y1 = 3 * ((y1 - yf) / yf) ^ 2 := by
  have hder : HasDerivAt (fun y1 ↦ yf * (1 + ((y1 - yf) / yf) ^ 3)) _ y1 :=
    (((((hasDerivAt_id' _).sub_const yf).div_const yf).fun_pow 3).const_add 1).const_mul yf
  rw [hder.deriv]
  grind

/-- With the relative overshoot q = (y1 − yf)/yf, the predicted second maximum yf·(1 + q³) has the derivative 1 − 3q² − 2q³ with respect to the settled level yf, at fixed first maximum. -/
theorem second_maximum_deriv_wrt_settled_level (y1 yf : ℝ) (hy1 : 0 < y1) (hyf : 0 < yf) :
    deriv (fun yf ↦ yf * (1 + ((y1 - yf) / yf) ^ 3)) yf = 1 - 3 * ((y1 - yf) / yf) ^ 2 - 2 * ((y1 - yf) / yf) ^ 3 := by
  have hder : HasDerivAt (fun yf ↦ yf * (1 + ((y1 - yf) / yf) ^ 3)) _ yf :=
    (hasDerivAt_id' _).fun_mul (((((hasDerivAt_id' _).const_sub y1).fun_div (hasDerivAt_id' _) (by positivity)).fun_pow 3).const_add 1)
  rw [hder.deriv]
  grind

/-- At fixed inductance, ringing period and required damping ratio zm, the derivative of ln R_min with respect to the damping exponent dd is dd/(π² + dd²). -/
theorem log_minimum_resistance_deriv_wrt_damping_exponent (dd ll pp zm : ℝ) (hdd : 0 < dd) (hll : 0 < ll) (hpp : 0 < pp) (hzm : 0 < zm) :
    deriv (fun dd ↦ log (4 * ll / pp * zm * √(π ^ 2 + dd ^ 2))) dd = dd / (π ^ 2 + dd ^ 2) := by
  have hder : HasDerivAt (fun dd ↦ log (4 * ll / pp * zm * √(π ^ 2 + dd ^ 2))) _ dd :=
    (((((hasDerivAt_id' _).fun_pow 2).const_add (π ^ 2)).sqrt (by positivity)).const_mul (4 * ll / pp * zm)).log (by positivity)
  rw [hder.deriv]
  field_simp
  rw [Real.sq_sqrt (by positivity)]
  ring

/-- At fixed inductance, ringing period and required damping ratio zm, the resistance to be added, R_min − R = (4·ll/pp)·(zm·√(π² + dd²) − dd), has the derivative −(4·ll/pp)·(1 − zm·dd/√(π² + dd²)) with respect to the damping exponent dd. -/
theorem added_resistance_deriv_wrt_damping_exponent (dd ll pp zm : ℝ) (hdd : 0 < dd) (hll : 0 < ll) (hpp : 0 < pp) (hzm : 0 < zm) :
    deriv (fun dd ↦ 4 * ll / pp * (zm * √(π ^ 2 + dd ^ 2) - dd)) dd = (-4) * ll / pp * (1 - zm * dd / √(π ^ 2 + dd ^ 2)) := by
  have hder : HasDerivAt (fun dd ↦ 4 * ll / pp * (zm * √(π ^ 2 + dd ^ 2) - dd)) _ dd :=
    ((((((hasDerivAt_id' _).fun_pow 2).const_add (π ^ 2)).sqrt (by positivity)).const_mul zm).fun_sub (hasDerivAt_id' _)).const_mul (4 * ll / pp)
  rw [hder.deriv]
  ring

/-- With Λ = ln(U/yo), the expression Λ/√(π² + Λ²) for the minimum damping ratio has the derivative −π²/[yo·(π² + Λ²)^(3/2)] with respect to the junction threshold yo, at fixed supply voltage U. -/
theorem minimum_damping_ratio_deriv_wrt_threshold (U yo : ℝ) (hU : 0 < U) (hyo : 0 < yo) (hne : √(π ^ 2 + (log (U / yo)) ^ 2) ≠ 0)
    (hne1 : (√(π ^ 2 + (log (U / yo)) ^ 2)) ^ 3 ≠ 0) :
    deriv (fun yo ↦ log (U / yo) / √(π ^ 2 + (log (U / yo)) ^ 2)) yo = (-π ^ 2) / (√(π ^ 2 + (log (U / yo)) ^ 2)) ^ 3 / yo := by
  have hder : HasDerivAt (fun yo ↦ log (U / yo) / √(π ^ 2 + (log (U / yo)) ^ 2)) _ yo :=
    (((hasDerivAt_const _ U).fun_div (hasDerivAt_id' _) (by positivity)).log (by positivity)).fun_div ((((((hasDerivAt_const _ U).fun_div (hasDerivAt_id' _) (by positivity)).log (by positivity)).fun_pow 2).const_add (π ^ 2)).sqrt (by positivity)) hne
  rw [hder.deriv]
  field_simp
  rw [Real.sq_sqrt (by positivity)]
  ring

end RingingOfASeriesRlcOutput
